import Mathlib

/-!
# Adsorbed hydrogen in the disproportionation of ethyl ligands on a metal surface

Ethyl on Pd(111), with coverage A, releases ethene and leaves adsorbed hydrogen at the rate k₁A (β-hydride elimination). It also combines with adsorbed hydrogen, with coverage H, to give ethane at the rate k₂AH (reductive elimination). The adsorbates are randomly mixed, k₁ and k₂ are constant, the products leave at once, and ethyl and hydrogen have no other sources or sinks. Then dH/dt = k₁A − k₂AH, which for A > 0 becomes dH/ds = w − H.

Here s = k₂∫₀ᵗ A dt′ is the dimensionless variable that replaces the time t, w = k₁/k₂ is the stationary hydrogen coverage, and H0 is the hydrogen coverage at t = 0. Coverages are counted per surface Pd atom. The theorems check solutions of this equation for surfaces without and with initial hydrogen. Derivatives are taken with respect to s.
-/

open Real

namespace AdsorbedHydrogenInTheDisproportionationOf

/-- For w > 0 and s > 0, the hydrogen coverage H = w(1 − exp(−s)) of an initially hydrogen-free surface satisfies dH/ds = w − H. -/
theorem coverage_without_initial_hydrogen_solves_rate_equation (w s : ℝ) (hw : 0 < w) (hs : 0 < s) :
    deriv (fun s ↦ w * (1 - exp (-s))) s = w - w * (1 - exp (-s)) := by
  have hder : HasDerivAt (fun s ↦ w * (1 - exp (-s))) _ s :=
    ((hasDerivAt_id' _).fun_neg.exp.const_sub 1).const_mul w
  rw [hder.deriv]
  ring

/-- For w > 0 and s > 0, the hydrogen coverage H = w + (H0 − w)exp(−s) of a surface with initial hydrogen coverage H0 > 0 satisfies dH/ds = w − H. -/
theorem coverage_with_initial_hydrogen_solves_rate_equation (w s H0 : ℝ) (hw : 0 < w) (hs : 0 < s) (hH0 : 0 < H0) :
    deriv (fun s ↦ w + (H0 - w) * exp (-s)) s = w - (w + (H0 - w) * exp (-s)) := by
  have hder : HasDerivAt (fun s ↦ w + (H0 - w) * exp (-s)) _ s :=
    ((hasDerivAt_id' _).fun_neg.exp.const_mul (H0 - w)).const_add w
  rw [hder.deriv]
  ring

end AdsorbedHydrogenInTheDisproportionationOf
